import Mathlib

/-!
# Sensitivity of the inferred resistance and capacitance of a single-electron transistor to inductance and frequency

A single-electron transistor (SET), modelled as a resistance R in parallel with a capacitance C, is in series with a lossless inductor L and terminates a line of real impedance Z₀. R, C and L don't depend on frequency. R and C are inferred from L and the reflection coefficient at the angular frequency w, where the reactance of the whole chain is zero.

Impedances are in units of Z₀: l is L/Z₀, gs is the real reflection coefficient at w with its sign, rs is the impedance of the chain at w divided by Z₀, and Rx is R/Z₀. The ratio ps is rs/Rx. The inferred capacitance enters as Z₀C = l/(rs² + (w·l)²). A logarithmic derivative here is x · d(log y)/dx, the relative change of y per relative change of x.
-/

open Real

namespace SensitivityOfTheInferredResistanceAnd

/-- The logarithmic derivative of the inferred SET resistance with respect to the inductance, at fixed zero-reactance frequency and reflection coefficient, is 2(1 − ps). -/
theorem resistance_log_deriv_inductance (l w gs rs Rx ps : ℝ) (hl : 0 < l) (hw : 0 < w) (hne : 1 - gs ≠ 0) (hne1 : rs ≠ 0)
    (hne2 : Rx ≠ 0) (hne3 : (1 + gs) / (1 - gs) ≠ 0) (ers : rs = (1 + gs) / (1 - gs))
    (eRx : Rx = rs + (w * l) ^ 2 / rs) (eps : ps = rs / Rx) :
    l * deriv (fun l ↦ log ((1 + gs) / (1 - gs) + (w * l) ^ 2 / ((1 + gs) / (1 - gs)))) l = 2 * (1 - ps) := by
  subst eps eRx ers
  have hder : HasDerivAt (fun l ↦ log ((1 + gs) / (1 - gs) + (w * l) ^ 2 / ((1 + gs) / (1 - gs)))) _ l :=
    (((((hasDerivAt_id' _).const_mul w).fun_pow 2).div_const ((1 + gs) / (1 - gs))).const_add ((1 + gs) / (1 - gs))).log (by positivity)
  rw [hder.deriv]
  grind

/-- The logarithmic derivative of the inferred SET resistance with respect to the zero-reactance frequency, at fixed inductance and reflection coefficient, is 2(1 − ps). -/
theorem resistance_log_deriv_frequency (l w gs rs Rx ps : ℝ) (hl : 0 < l) (hw : 0 < w) (hne : 1 - gs ≠ 0) (hne1 : rs ≠ 0)
    (hne2 : Rx ≠ 0) (hne3 : (1 + gs) / (1 - gs) ≠ 0) (ers : rs = (1 + gs) / (1 - gs))
    (eRx : Rx = rs + (w * l) ^ 2 / rs) (eps : ps = rs / Rx) :
    w * deriv (fun w ↦ log ((1 + gs) / (1 - gs) + (w * l) ^ 2 / ((1 + gs) / (1 - gs)))) w = 2 * (1 - ps) := by
  subst eps eRx ers
  have hder : HasDerivAt (fun w ↦ log ((1 + gs) / (1 - gs) + (w * l) ^ 2 / ((1 + gs) / (1 - gs)))) _ w :=
    (((((hasDerivAt_id' _).mul_const l).fun_pow 2).div_const ((1 + gs) / (1 - gs))).const_add ((1 + gs) / (1 - gs))).log (by positivity)
  rw [hder.deriv]
  grind

/-- The logarithmic derivative of the inferred SET capacitance with respect to the inductance, at fixed zero-reactance frequency and reflection coefficient, is −(1 − 2ps). -/
theorem capacitance_log_deriv_inductance (l w gs rs Rx ps : ℝ) (hl : 0 < l) (hw : 0 < w) (hne : 1 - gs ≠ 0) (hne1 : rs ≠ 0)
    (hne2 : Rx ≠ 0) (hne3 : ((1 + gs) / (1 - gs)) ^ 2 + (w * l) ^ 2 ≠ 0)
    (ers : rs = (1 + gs) / (1 - gs)) (eRx : Rx = rs + (w * l) ^ 2 / rs) (eps : ps = rs / Rx) :
    l * deriv (fun l ↦ log (l / (((1 + gs) / (1 - gs)) ^ 2 + (w * l) ^ 2))) l = -(1 - 2 * ps) := by
  subst eps eRx ers
  have hder : HasDerivAt (fun l ↦ log (l / (((1 + gs) / (1 - gs)) ^ 2 + (w * l) ^ 2))) _ l :=
    ((hasDerivAt_id' _).fun_div ((((hasDerivAt_id' _).const_mul w).fun_pow 2).const_add (((1 + gs) / (1 - gs)) ^ 2)) hne3).log (by positivity)
  rw [hder.deriv]
  field_simp
  ring

/-- The logarithmic derivative of the inferred SET capacitance with respect to the zero-reactance frequency, at fixed inductance and reflection coefficient, is −2(1 − ps). -/
theorem capacitance_log_deriv_frequency (l w gs rs Rx ps : ℝ) (hl : 0 < l) (hw : 0 < w) (hne : 1 - gs ≠ 0) (hne1 : rs ≠ 0)
    (hne2 : Rx ≠ 0) (hne3 : ((1 + gs) / (1 - gs)) ^ 2 + (w * l) ^ 2 ≠ 0)
    (ers : rs = (1 + gs) / (1 - gs)) (eRx : Rx = rs + (w * l) ^ 2 / rs) (eps : ps = rs / Rx) :
    w * deriv (fun w ↦ log (l / (((1 + gs) / (1 - gs)) ^ 2 + (w * l) ^ 2))) w = (-2) * (1 - ps) := by
  subst eps eRx ers
  have hder : HasDerivAt (fun w ↦ log (l / (((1 + gs) / (1 - gs)) ^ 2 + (w * l) ^ 2))) _ w :=
    ((hasDerivAt_const _ l).fun_div ((((hasDerivAt_id' _).mul_const l).fun_pow 2).const_add (((1 + gs) / (1 - gs)) ^ 2)) hne3).log (by positivity)
  rw [hder.deriv]
  field_simp
  ring

end SensitivityOfTheInferredResistanceAnd
